import Mathlib

/-!
# Domain-wall mode of a valley photonic crystal: the envelope equations

A straight wall at y = 0 joins two halves of a valley photonic crystal. The Dirac mass M, in angular frequency, is +m for y > 0 and −m for y < 0, with m > 0. Near one valley, the envelope components a, b of two Bloch fields are assumed to obey

M a + v q b − v b′ = Ω a,
v q a + v a′ − M b = Ω b.

Here v is the Dirac velocity, q the wave number along the wall measured from the valley, Ω the detuning from the Dirac angular frequency, and a prime means d/dy. The wall mode has Ω = −v q. Its components are a1 = e^(−my/v), b1 = −a1 on the side of mass +m, and a2 = e^(my/v), b2 = −a2 on the side of mass −m.
-/

open Real

namespace DomainWallModeOfAValley

/-- For positive v, m, q and y, the components a1 = e^(−my/v) and b1 = −a1 satisfy the first envelope equation with mass +m and detuning −v q. -/
theorem decaying_envelope_solves_first_equation_with_positive_mass (v m q y a1 b1 : ℝ) (hv : 0 < v) (hm : 0 < m) (hq : 0 < q) (hy : 0 < y)
    (ea1 : a1 = exp ((-m) * y / v)) (eb1 : b1 = -a1) :
    m * a1 + v * q * b1 - v * deriv (fun y ↦ -exp ((-m) * y / v)) y = (-v) * q * a1 := by
  subst eb1 ea1
  have hder : HasDerivAt (fun y ↦ -exp ((-m) * y / v)) _ y :=
    (((hasDerivAt_id' _).const_mul (-m)).div_const v).exp.fun_neg
  rw [hder.deriv]
  field_simp
  ring

/-- For positive v, m, q and y, the components a1 = e^(−my/v) and b1 = −a1 satisfy the second envelope equation with mass +m and detuning −v q. -/
theorem decaying_envelope_solves_second_equation_with_positive_mass (v m q y a1 b1 : ℝ) (hv : 0 < v) (hm : 0 < m) (hq : 0 < q) (hy : 0 < y)
    (ea1 : a1 = exp ((-m) * y / v)) (eb1 : b1 = -a1) :
    v * q * a1 + v * deriv (fun y ↦ exp ((-m) * y / v)) y - m * b1 = (-v) * q * b1 := by
  subst eb1 ea1
  have hder : HasDerivAt (fun y ↦ exp ((-m) * y / v)) _ y :=
    (((hasDerivAt_id' _).const_mul (-m)).div_const v).exp
  rw [hder.deriv]
  field_simp
  ring

/-- For positive v, m and q, the expressions a2 = e^(my/v) and b2 = −a2, evaluated at y > 0, satisfy the first envelope equation with the mass set to −m and detuning −v q. -/
theorem rising_exponential_solves_first_equation_with_negative_mass (v m q y a2 b2 : ℝ) (hv : 0 < v) (hm : 0 < m) (hq : 0 < q) (hy : 0 < y)
    (ea2 : a2 = exp (m * y / v)) (eb2 : b2 = -a2) :
    (-m) * a2 + v * q * b2 - v * deriv (fun y ↦ -exp (m * y / v)) y = (-v) * q * a2 := by
  subst eb2 ea2
  have hder : HasDerivAt (fun y ↦ -exp (m * y / v)) _ y :=
    (((hasDerivAt_id' _).const_mul m).div_const v).exp.fun_neg
  rw [hder.deriv]
  field_simp
  ring

/-- For positive v, m and q, the expressions a2 = e^(my/v) and b2 = −a2, evaluated at y > 0, satisfy the second envelope equation with the mass set to −m and detuning −v q. -/
theorem rising_exponential_solves_second_equation_with_negative_mass (v m q y a2 b2 : ℝ) (hv : 0 < v) (hm : 0 < m) (hq : 0 < q) (hy : 0 < y)
    (ea2 : a2 = exp (m * y / v)) (eb2 : b2 = -a2) :
    v * q * a2 + v * deriv (fun y ↦ exp (m * y / v)) y + m * b2 = (-v) * q * b2 := by
  subst eb2 ea2
  have hder : HasDerivAt (fun y ↦ exp (m * y / v)) _ y :=
    (((hasDerivAt_id' _).const_mul m).div_const v).exp
  rw [hder.deriv]
  field_simp
  ring

end DomainWallModeOfAValley
